import Mathlib

/-!
# Multiplication counts for backflow determinants

A backflow wavefunction contains two Slater determinants, one per spin, whose orbitals are evaluated at quasiparticle positions that depend on all electron positions. The symbol z is the total number of electrons, treated as a positive real number, and each determinant has size n = z/2.

The following counts are premises. A sweep consists of z one-electron moves. Each move can change every column, so both determinants are recomputed by elimination, at n³/3 multiplications each to leading order. The Laplacian of the logarithm of a determinant involves G = AᵀA, where A is the 3z × 3n matrix of derivatives of the quasiparticle coordinates with respect to the electron coordinates. Forming G without using its symmetry takes (3n)²·3z multiplications per determinant. The theorems are the algebraic simplifications of the resulting totals.
-/

open Real

namespace MultiplicationCountsForBackflowDeterminants

/-- The leading-order multiplication count for a sweep of z moves, each recomputing two determinants of size z/2 by elimination, is 2z·(z/2)³/3, which equals z⁴/12. -/
theorem sweep_elimination_count_eq_fourth_power_div_twelve (z : ℝ) (hz : 0 < z) :
    2 * z * (z / 2) ^ 3 / 3 = z ^ 4 / 12 := by
  ring

/-- The multiplication count for forming G = AᵀA for both determinants without using its symmetry is 2·(3z/2)²·3z, which equals 27z³/2. -/
theorem g_matrix_count_eq_twenty_seven_halves_cube (z : ℝ) (hz : 0 < z) :
    2 * (3 * z / 2) ^ 2 * 3 * z = 27 * z ^ 3 / 2 := by
  ring

end MultiplicationCountsForBackflowDeterminants
